import Mathlib

/-!
# Overdamped phase in a tilted cosine potential: two identities for the Fourier recurrence

The phase of a resistively biased Josephson junction without capacitance obeys dφ/dt = F − sin φ + ξ, with constant force F and Gaussian white noise ξ of strength T > 0. The stationary density's Fourier coefficients satisfy cₙ₊₁ = cₙ₋₁ − x·cₙ for n ≥ 1, where x = 2(nT + iF); so do the modified Bessel functions bₙ of order n + iF/T at 1/T. The ratios Sₙ = cₙ/cₙ₋₁ obey Sₙ = 1/(x + Sₙ₊₁), generating a continued fraction; truncating it gives approximations Ŝₙ.

In the first theorem, a1 = Sₙ₊₁ and a2 = Ŝₙ₊₁. In the second, a1 = cₙ₋₁, a2 = cₙ, w = bₙ₋₁ and t = bₙ (not time). Both theorems take all variables real and positive, corresponding to F = 0, where x = 2nT.
-/

open Real

namespace OverdampedPhaseInATiltedCosine

/-- For positive real x, a1 and a2, one step of the continued fraction turns the difference a1 − a2 of two tails into −(a1 − a2)/((x + a1)(x + a2)). This is Sₙ − Ŝₙ = −SₙŜₙ(Sₙ₊₁ − Ŝₙ₊₁) in the positive real case. -/
theorem continued_fraction_step_difference (x a1 a2 : ℝ) (hx : 0 < x) (ha1 : 0 < a1) (ha2 : 0 < a2) :
    1 / (x + a1) - 1 / (x + a2) = (-(a1 - a2)) / ((x + a1) * (x + a2)) := by
  field_simp
  ring

/-- For positive real x, cₙ₋₁, cₙ, bₙ₋₁ and bₙ, eliminating cₙ₊₁ and bₙ₊₁ by the recurrence shows that Wₙ = cₙbₙ₊₁ − cₙ₊₁bₙ equals −Wₙ₋₁. -/
theorem discrete_wronskian_changes_sign (x t w a1 a2 : ℝ) (hx : 0 < x) (ht : 0 < t) (hw : 0 < w) (ha1 : 0 < a1) (ha2 : 0 < a2) :
    a2 * (w - x * t) - (a1 - x * a2) * t = -(a1 * t - a2 * w) := by
  ring

end OverdampedPhaseInATiltedCosine
